import Mathlib

/-!
# Electron–nucleus cusp for a uniformly charged nucleus of finite radius

A nonrelativistic electron moves around a fixed nucleus, modelled as a uniformly charged ball of charge Zs and radius Rs, in Hartree atomic units. Here r is the distance from the centre, x = r/Rs and p = x(3 − x²)/2. The potential energy is V = −Zs(3Rs² − r²)/(2Rs³) inside the ball and −Zs/r outside. For an orbital with angular momentum l, the finite-size correction to the radial logarithmic slope outside the ball involves the integral of x^(2l+1)(1 − p) over 0 ≤ x ≤ 1.

The mean distance from the electron to the nuclear charge is d(r) = Rs(3/4 + x²/2 − x⁴/20) inside and d(r) = r + Rs²/(5r) outside. For Zs·Rs ≪ 1, the leading logarithmic slope of a spherical wavefunction near the nucleus is −Zs·d′(r), replacing the point-nucleus cusp value −Zs. The expressions for V and d are taken as given.
-/

open Real

namespace ElectronNucleusCuspForAUniformly

/-- The interior expression for the potential energy at r = Rs·x, multiplied by r, equals −Zs·p. -/
theorem radius_times_interior_potential_eq_neg_charge_mul_p (x Rs Zs p : ℝ) (hx : 0 < x) (hRs : 0 < Rs) (hZs : 0 < Zs) (ep : p = x * (3 - x ^ 2) / 2) :
    Rs * x * ((-Zs) * (3 * Rs ^ 2 - (Rs * x) ^ 2) / (2 * Rs ^ 3)) = (-Zs) * p := by
  subst ep
  field_simp

/-- The quantity 1 − p, which inside the ball is the fractional reduction of the point Coulomb potential, factors as (1 − x)²(x + 2)/2. -/
theorem one_sub_p_factorization (x p : ℝ) (hx : 0 < x) (ep : p = x * (3 - x ^ 2) / 2) :
    1 - p = (1 - x) ^ 2 * (x + 2) / 2 := by
  subst ep
  ring

/-- For l > 0, the three fractions that arise from integrating x^(2l+1)(1 − p) term by term from 0 to 1 sum to 3/((2l + 2)(2l + 3)(2l + 5)). -/
theorem angular_momentum_correction_fractions_sum (l : ℝ) (hl : 0 < l) :
    1 / (2 * l + 2) - 3 / (2 * (2 * l + 3)) + 1 / (2 * (2 * l + 5)) = 3 / ((2 * l + 2) * (2 * l + 3) * (2 * l + 5)) := by
  field_simp
  ring

/-- The interior expression for the mean distance d has derivative r/Rs − (r/Rs)³/5 with respect to r. -/
theorem deriv_interior_mean_distance (r Rs : ℝ) (hr : 0 < r) (hRs : 0 < Rs) :
    deriv (fun r ↦ Rs * (3 / 4 + (r / Rs) ^ 2 / 2 - (r / Rs) ^ 4 / 20)) r = r / Rs - (r / Rs) ^ 3 / 5 := by
  have hder : HasDerivAt (fun r ↦ Rs * (3 / 4 + (r / Rs) ^ 2 / 2 - (r / Rs) ^ 4 / 20)) _ r :=
    ((((((hasDerivAt_id' _).div_const Rs).fun_pow 2).div_const 2).const_add (3 / 4)).fun_sub ((((hasDerivAt_id' _).div_const Rs).fun_pow 4).div_const 20)).const_mul Rs
  rw [hder.deriv]
  grind

/-- The exterior expression for the mean distance d has derivative 1 − Rs²/(5r²) with respect to r. -/
theorem deriv_exterior_mean_distance (r Rs : ℝ) (hr : 0 < r) (hRs : 0 < Rs) :
    deriv (fun r ↦ r + Rs ^ 2 / (5 * r)) r = 1 - Rs ^ 2 / (5 * r ^ 2) := by
  have hder : HasDerivAt (fun r ↦ r + Rs ^ 2 / (5 * r)) _ r :=
    (hasDerivAt_id' _).fun_add ((hasDerivAt_const _ (Rs ^ 2)).fun_div ((hasDerivAt_id' _).const_mul 5) (by positivity))
  rw [hder.deriv]
  ring

/-- At the nuclear surface r = Rs, the interior expression for the mean distance d equals 6Rs/5. -/
theorem interior_mean_distance_at_surface (Rs : ℝ) (hRs : 0 < Rs) :
    Rs * (3 / 4 + (Rs / Rs) ^ 2 / 2 - (Rs / Rs) ^ 4 / 20) = 6 * Rs / 5 := by
  field_simp
  ring

/-- At the nuclear surface r = Rs, the exterior expression for the mean distance d equals 6Rs/5. -/
theorem exterior_mean_distance_at_surface (Rs : ℝ) (hRs : 0 < Rs) :
    Rs + Rs ^ 2 / (5 * Rs) = 6 * Rs / 5 := by
  field_simp
  ring

end ElectronNucleusCuspForAUniformly
